import Mathlib

/-!
# Centrifugal distortion of fine-structure constants in a diatomic molecule

A diatomic molecule with reduced mass m vibrates in a harmonic potential with force constant kk and equilibrium bond length rq; hb denotes ħ. At bond length r, the relative stretch is xi = (r − rq)/rq. The rotational constant at equilibrium, b = hb²/(2·m·rq²), and the vibrational quantum, w = hb·√(kk/m), are energies. The rotational coefficient is b/(1 + xi)² and the potential is w²·xi²/(4b).

The rotational and fine-structure terms of the Hamiltonian are kept to first order in xi, as M + xi·G. When M and G commute, g is the eigenvalue of G on a common eigenvector.

For a fine-structure coefficient X(r) (spin–orbit, spin–spin or spin–rotation), slope is dX/dr at r = rq. Eliminating the vibration to second order gives its centrifugal distortion constant X_D = 4·(b/w)²·rq·slope, which is taken as a premise here.
-/

open Real

namespace CentrifugalDistortionOfFineStructureConstants

/-- The derivative of the rotational coefficient b/(1 + xi)² with respect to the relative stretch xi is −2b at xi = 0. -/
theorem rotational_coefficient_slope_at_equilibrium (b : ℝ) (hb : 0 < b) (hne : (1 + 0) ^ 2 ≠ 0) :
    deriv (fun xi ↦ b / (1 + xi) ^ 2) 0 = (-2) * b := by
  have hder : HasDerivAt (fun xi ↦ b / (1 + xi) ^ 2) _ 0 :=
    (hasDerivAt_const _ b).fun_div (((hasDerivAt_id' _).const_add 1).fun_pow 2) (by positivity)
  rw [hder.deriv]
  ring

/-- The harmonic potential w²·xi²/(4b) plus the linear term g·xi equals a parabola of the same curvature, centred at xi = −2b·g/w² and lowered by b·g²/w². -/
theorem harmonic_potential_with_linear_term_is_shifted_parabola (b w xi g : ℝ) (hb : 0 < b) (hw : 0 < w) :
    w ^ 2 * xi ^ 2 / (4 * b) + g * xi = w ^ 2 / (4 * b) * (xi + 2 * b * g / w ^ 2) ^ 2 - b * g ^ 2 / w ^ 2 := by
  field_simp
  ring

/-- With b = hb²/(2·m·rq²) and w² = hb²·kk/m inserted, and all quantities including the slope positive, the distortion constant 4·(b/w)²·rq·slope equals hb²·slope/(m·kk·rq³). -/
theorem fine_structure_distortion_constant_in_terms_of_mass_and_force_constant (hb m kk rq slope : ℝ) (hhb : 0 < hb) (hm : 0 < m) (hkk : 0 < kk) (hrq : 0 < rq)
    (hslope : 0 < slope) :
    4 * (hb ^ 2 / (2 * m * rq ^ 2)) ^ 2 / (hb ^ 2 * kk / m) * rq * slope = hb ^ 2 * slope / (m * kk * rq ^ 3) := by
  field_simp
  ring

end CentrifugalDistortionOfFineStructureConstants
